import Mathlib

/-!
# Electromigration in a tin grain: orientation and pad life at fixed current

A metal pad dissolves by steady electromigration through a layer formed by one tetragonal tin grain. The solute is ideal and dilute, its effective charge is a scalar, and the temperature is uniform. Both faces are equipotentials and hold the solute at saturation.

Let u = cos²θ, where θ is the angle between the c axis and the layer normal. The solute diffusivities along and across the c axis are dc and da; the corresponding electrical conductivities are gc and ga. Along the normal, the diffusivity is D = da + (dc − da)u and the conductivity is σ = ga + (gc − ga)u.

At fixed normal current density, the pad life is proportional to σ/D. With rr = dc/da and ss = gc/ga, the life relative to its value at θ = π/2 is (1 + (ss − 1)u)/(1 + (rr − 1)u).
-/

open Real

namespace ElectromigrationInATinGrainOrientation

/-- For positive principal diffusivities and conductivities, u > 0 and D ≠ 0, the derivative of σ/D with respect to u = cos²θ is (gc·da − ga·dc)/D². -/
theorem deriv_conductivity_over_diffusivity (da dc ga gc u : ℝ) (hda : 0 < da) (hdc : 0 < dc) (hga : 0 < ga) (hgc : 0 < gc)
    (hu : 0 < u) (hne : da + (dc - da) * u ≠ 0) (hne1 : (da + (dc - da) * u) ^ 2 ≠ 0) :
    deriv (fun u ↦ (ga + (gc - ga) * u) / (da + (dc - da) * u)) u = (gc * da - ga * dc) / (da + (dc - da) * u) ^ 2 := by
  have hder : HasDerivAt (fun u ↦ (ga + (gc - ga) * u) / (da + (dc - da) * u)) _ u :=
    (((hasDerivAt_id' _).const_mul (gc - ga)).const_add ga).fun_div (((hasDerivAt_id' _).const_mul (dc - da)).const_add da) hne
  rw [hder.deriv]
  ring

/-- For positive rr, ss and u, the denominator 1 + (rr − 1)u of the relative pad life minus twice its numerator 1 + (ss − 1)u equals (rr + 1 − 2·ss)u − 1. -/
theorem relative_life_denominator_sub_twice_numerator (rr ss u : ℝ) (hrr : 0 < rr) (hss : 0 < ss) (hu : 0 < u) :
    1 + (rr - 1) * u - 2 * (1 + (ss - 1) * u) = (rr + 1 - 2 * ss) * u - 1 := by
  ring

end ElectromigrationInATinGrainOrientation
